import Mathlib

/-!
# Threshold oxygen pressure for active oxidation of silicon: two derivatives

Hot silicon in O₂ stays oxide-free while all reacted oxygen can leave as SiO vapour (active oxidation). Assume ideal gases, a fixed gas temperature, and oxide forming once thermodynamically favoured. The O₂ sticking probability, the SiO evaporation coefficient and the enthalpy h per SiO molecule formed from Si and SiO₂ are constant. The threshold O₂ pressure p_c at wafer temperature T is then proportional to exp(−h/(k_B T))/√T.

In the first theorem, tt is T and q is h/k_B.

The second concerns the temperature T_c at which p_c equals a given O₂ pressure p. With a reference temperature T_r, m is h/(k_B T_r), q now means ln(p_c(T_r)/p), and z is a trial value of T_r/T_c. The threshold condition becomes z = 1 + (q + (ln z)/2)/m, which is solved by iteration.
-/

open Real

namespace ThresholdOxygenPressureForActiveOxidation

/-- For positive q = h/k_B and positive wafer temperature tt, the logarithm of exp(−q/tt)/√tt, the temperature-dependent factor of the threshold O₂ pressure, has derivative q/tt² − 1/(2·tt) with respect to tt. -/
theorem deriv_log_threshold_pressure_temperature_factor (q tt : ℝ) (hq : 0 < q) (htt : 0 < tt) :
    deriv (fun tt ↦ log (exp ((-q) / tt) / √tt)) tt = q / tt ^ 2 - 1 / (2 * tt) := by
  have hder : HasDerivAt (fun tt ↦ log (exp ((-q) / tt) / √tt)) _ tt :=
    (((hasDerivAt_const _ (-q)).fun_div (hasDerivAt_id' _) (by positivity)).exp.fun_div ((hasDerivAt_id' _).sqrt (by positivity)) (by positivity)).log (by positivity)
  rw [hder.deriv]
  field_simp
  rw [Real.sq_sqrt (by positivity)]
  ring

/-- For positive m, q and z, the iteration map z ↦ 1 + (q + (ln z)/2)/m for the ratio of reference temperature to threshold temperature has derivative 1/(2·m·z) with respect to z. -/
theorem deriv_threshold_temperature_iteration_map (m q z : ℝ) (hm : 0 < m) (hq : 0 < q) (hz : 0 < z) :
    deriv (fun z ↦ 1 + (q + log z / 2) / m) z = 1 / (2 * m * z) := by
  have hder : HasDerivAt (fun z ↦ 1 + (q + log z / 2) / m) _ z :=
    (((((hasDerivAt_id' _).log (by positivity)).div_const 2).const_add q).div_const m).const_add 1
  rw [hder.deriv]
  ring

end ThresholdOxygenPressureForActiveOxidation
